import Mathlib

/-!
# Space-charge field of a weak light grating in a photoconductor with traps

Light of intensity I₀(1 + m cos Kx), m ≪ 1, frees electrons from one kind of centre with effective trap density N_eff. Electrons are the only mobile carriers, and their density is far below N_eff. The steady space-charge field then has an amplitude |E₁| at wavenumber K, for which the formula

(|E₁|/(m q))² = (f0² + d²)/(f0² + (d + q)²)

is taken as given. Here f0 is the mean field along x, d = K k_BT/e the diffusion field and q = e N_eff/(εK) the trap-limited field, with e the elementary charge and ε the static permittivity.

In scaled form, the field unit is F = √(k_BT N_eff/ε) and the Debye wavenumber is k_D = √(e² N_eff/(ε k_BT)). Then kap = K/k_D, f is the mean field divided by F, and A2 = (|E₁|/(m F))².
-/

open Real

namespace SpaceChargeFieldOfAWeak

/-- With the diffusion field equal to kap and the trap-limited field equal to 1/kap, both in units of F, the formula for the squared amplitude becomes A2 = (f² + kap²)/((1 + kap²)² + kap² f²). -/
theorem scaled_sq_amplitude_eq (kap f A2 : ℝ) (hkap : 0 < kap) (hf : 0 < f)
    (eA2 : A2 = (f ^ 2 + kap ^ 2) / ((1 + kap ^ 2) ^ 2 + kap ^ 2 * f ^ 2)) :
    (1 / kap) ^ 2 * (f ^ 2 + kap ^ 2) / (f ^ 2 + (kap + 1 / kap) ^ 2) = A2 := by
  subst eA2
  field_simp
  ring

/-- The derivative of (|E₁|/(m q))² with respect to the trap-limited field q, at q = 0 and fixed f0 and d, is −2d/(f0² + d²). -/
theorem deriv_sq_amplitude_ratio_at_zero_trap_field (f0 d : ℝ) (hf0 : 0 < f0) (hd : 0 < d) (hne : f0 ^ 2 + (d + 0) ^ 2 ≠ 0) :
    deriv (fun q ↦ (f0 ^ 2 + d ^ 2) / (f0 ^ 2 + (d + q) ^ 2)) 0 = (-2) * d / (f0 ^ 2 + d ^ 2) := by
  have hder : HasDerivAt (fun q ↦ (f0 ^ 2 + d ^ 2) / (f0 ^ 2 + (d + q) ^ 2)) _ 0 :=
    (hasDerivAt_const _ (f0 ^ 2 + d ^ 2)).fun_div ((((hasDerivAt_id' _).const_add d).fun_pow 2).const_add (f0 ^ 2)) (by positivity)
  rw [hder.deriv]
  field_simp
  ring

/-- The relative rate of change of the squared amplitude with the diffusion field d, at d = 0 and fixed f0 and q, is −2q/(f0² + q²). -/
theorem log_deriv_sq_amplitude_at_zero_diffusion_field (f0 q : ℝ) (hf0 : 0 < f0) (hq : 0 < q)
    (hne : (f0 ^ 2 + 0 ^ 2) / (f0 ^ 2 + (0 + q) ^ 2) ≠ 0) (hne1 : f0 ^ 2 + (0 + q) ^ 2 ≠ 0) :
    deriv (fun d ↦ (f0 ^ 2 + d ^ 2) / (f0 ^ 2 + (d + q) ^ 2)) 0 / ((f0 ^ 2 + 0 ^ 2) / (f0 ^ 2 + (0 + q) ^ 2)) = (-2) * q / (f0 ^ 2 + q ^ 2) := by
  have hder : HasDerivAt (fun d ↦ (f0 ^ 2 + d ^ 2) / (f0 ^ 2 + (d + q) ^ 2)) _ 0 :=
    (((hasDerivAt_id' _).fun_pow 2).const_add (f0 ^ 2)).fun_div ((((hasDerivAt_id' _).add_const q).fun_pow 2).const_add (f0 ^ 2)) (by positivity)
  rw [hder.deriv]
  field_simp
  ring

/-- When the mean field equals √(d(d + q)), the squared ratio (|E₁|/(m q))² is d/(d + q). -/
theorem sq_amplitude_ratio_at_mean_field_sqrt (d q : ℝ) (hd : 0 < d) (hq : 0 < q) :
    ((√(d * (d + q))) ^ 2 + d ^ 2) / ((√(d * (d + q))) ^ 2 + (d + q) ^ 2) = d / (d + q) := by
  field_simp
  rw [Real.sq_sqrt (by positivity)]
  ring

end SpaceChargeFieldOfAWeak
